import Mathlib

/-!
# Tetragonal ordering of interstitials in a bcc crystal: strain difference and entropy curvature

Interstitial atoms occupy the octahedral sites of a stress-free bcc metal, which form three sublattices, one per cube axis. The solution is dilute, and sites are filled at random within each sublattice. There are c0 interstitials per metal atom. A fraction x1 of them sits on sublattice 1 and a fraction x2 on each of the other two. The order parameter z is x1 − x2; it is zero in the cubic state and positive here. Per unit c0, an occupied sublattice strains the crystal by l1 along its own axis and by l2 along each of the other two. The total strains along axes 1 and 2, measured from the interstitial-free crystal, are e1 and e2. The entropy lost per interstitial on ordering, in units of Boltzmann's constant, is a function of z, and s2 is its second derivative with respect to z.
-/

open Real

namespace TetragonalOrderingOfInterstitialsInA

/-- The strain along axis 1 minus the strain along axis 2 equals the interstitial content c0 times the strain anisotropy l1 − l2 times the order parameter z. -/
theorem axial_strain_difference_eq_order_parameter_mul (z c0 l1 l2 x1 e1 x2 e2 : ℝ) (hz : 0 < z) (hc0 : 0 < c0) (hl1 : 0 < l1) (hl2 : 0 < l2)
    (ex1 : x1 = (1 + 2 * z) / 3) (ee1 : e1 = c0 * (x1 * l1 + (1 - x1) * l2))
    (ex2 : x2 = (1 - z) / 3) (ee2 : e2 = c0 * (x2 * l1 + (1 - x2) * l2)) :
    e1 - e2 = c0 * (l1 - l2) * z := by
  subst ee2 ex2 ee1 ex1
  ring

/-- The second derivative of the entropy loss at order parameter z, minus the same expression at −z, equals −4z/((1 − 4z²)(1 − z²)). -/
theorem entropy_loss_second_derivative_sub_mirror_value (z s2 : ℝ) (hz : 0 < z) (hne : (1 + 2 * z) * (1 - z) ≠ 0)
    (hne1 : (1 - 2 * z) * (1 + z) ≠ 0) (hne2 : (1 - 4 * z ^ 2) * (1 - z ^ 2) ≠ 0)
    (es2 : s2 = 2 / ((1 + 2 * z) * (1 - z))) :
    s2 - 2 / ((1 - 2 * z) * (1 + z)) = (-4) * z / ((1 - 4 * z ^ 2) * (1 - z ^ 2)) := by
  subst es2
  grind

end TetragonalOrderingOfInterstitialsInA
